import Mathlib

/-!
# Carrier currents and the Auger profile in a quasi-neutral plasma

In a quasi-neutral electron–hole plasma in silicon, both carriers have the same density and obey the Einstein relation. Currents are current densities divided by the elementary charge, positive along the axis.

The first two theorems concern a point where the density rises along the axis: ps is the local density, g > 0 its gradient, Es the electric field (positive in the first theorem), Vs the thermal voltage, and Dns and Dps the electron and hole diffusion coefficients. The electron current vanishes in the field −Vs·g/ps.

The last two concern a half-infinite rectifier base with Auger recombination alone, at the rate Cs times the density cubed. Here ps is the density at the emitter edge, x the distance from that edge, Ds the ambipolar diffusion coefficient, s the distance at which the density has halved, and w a depth in the base.
-/

open Real

namespace CarrierCurrentsAndTheAugerProfile

/-- The hole current divided by Dps, minus the electron current divided by Dns, equals −2·g. The electric field drops out. -/
theorem scaled_current_difference_eq_neg_two_gradient (ps g Es Vs Dns Dps : ℝ) (hps : 0 < ps) (hg : 0 < g) (hEs : 0 < Es) (hVs : 0 < Vs)
    (hDns : 0 < Dns) (hDps : 0 < Dps) :
    Dps * (ps * Es / Vs - g) / Dps - Dns * (ps * Es / Vs + g) / Dns = (-2) * g := by
  field_simp
  ring

/-- In the field −Vs·g/ps, the hole current from drift and diffusion together is −2·Dps·g. -/
theorem hole_current_at_zero_electron_current_field (ps g Vs Dps : ℝ) (hps : 0 < ps) (hg : 0 < g) (hVs : 0 < Vs) (hDps : 0 < Dps) :
    Dps * (ps * ((-Vs) * g / ps) / Vs - g) = (-2) * Dps * g := by
  field_simp
  ring

/-- For the density profile ps/(1 + ps·x·√(Cs/(2·Ds))), −2·Dps times the density gradient at the emitter edge equals 2·Dps·ps²·√(Cs/(2·Ds)). -/
theorem edge_current_of_auger_profile (ps Cs Ds Dps : ℝ) (hps : 0 < ps) (hCs : 0 < Cs) (hDs : 0 < Ds) (hDps : 0 < Dps)
    (hne : 1 + ps * 0 * √(Cs / (2 * Ds)) ≠ 0) :
    (-2) * Dps * deriv (fun x ↦ ps / (1 + ps * x * √(Cs / (2 * Ds)))) 0 = 2 * Dps * ps ^ 2 * √(Cs / (2 * Ds)) := by
  have hder : HasDerivAt (fun x ↦ ps / (1 + ps * x * √(Cs / (2 * Ds)))) _ 0 :=
    (hasDerivAt_const _ ps).fun_div ((((hasDerivAt_id' _).const_mul ps).mul_const (√(Cs / (2 * Ds)))).const_add 1) (by positivity)
  rw [hder.deriv]
  ring

/-- The derivative of the pair number per unit area ps·s·log(1 + w/s) with respect to the depth w is the density ps/(1 + w/s) at that depth. -/
theorem deriv_pair_number_eq_auger_density (ps s w : ℝ) (hps : 0 < ps) (hs : 0 < s) (hw : 0 < w) :
    deriv (fun w ↦ ps * s * log (1 + w / s)) w = ps / (1 + w / s) := by
  have hder : HasDerivAt (fun w ↦ ps * s * log (1 + w / s)) _ w :=
    ((((hasDerivAt_id' _).div_const s).const_add 1).log (by positivity)).const_mul (ps * s)
  rw [hder.deriv]
  field_simp

end CarrierCurrentsAndTheAugerProfile
